import Mathlib

/-!
# The Breit g factor of a bound Dirac electron: radial identities, Landé limit and ground state

A Dirac electron of mass m is bound to a fixed point nucleus, with z = Zα. Here x is the radius in units of ħ/mc; en (rest energy included) and vv are the energy and potential energy in units of mc². The radial identities take vv = −z/x + a·x², a Coulomb term plus a quadratic term with coefficient a > 0. k is the Dirac quantum number κ, l the orbital quantum number, and j(j+1) = k² − 1/4.

P and Q are the upper and lower radial functions' values at x, assumed positive; Ss = P² + Q² and Dd = P² − Q². dP and dQ stand for dP/dx and dQ/dx, given by the radial Dirac equations.

For the pure Coulomb potential, to first order in the magnetic field, Breit's formula gB = k(k·en − 1/2)/(k² − 1/4) is taken as given. The 1s energy is gam = √(1 − z²).
-/

open Real

namespace TheBreitGFactorOfA

/-- By the radial Dirac equations, 2P·dP + 2Q·dQ, the expression for the x derivative of the radial density P² + Q², equals −2k·Dd/x + 4PQ. The energy and the potential cancel. -/
theorem radial_density_derivative (k x P Q a en z Dd vv dP dQ : ℝ) (hx : 0 < x) (hP : 0 < P) (hQ : 0 < Q) (ha : 0 < a)
    (hen : 0 < en) (hz : 0 < z) (eDd : Dd = P ^ 2 - Q ^ 2) (evv : vv = (-z) / x + a * x ^ 2)
    (edP : dP = (-k) * P / x + (en - vv + 1) * Q) (edQ : dQ = k * Q / x - (en - vv - 1) * P) :
    2 * P * dP + 2 * Q * dQ = (-2) * k * Dd / x + 4 * P * Q := by
  subst edQ edP evv eDd
  ring

/-- By the radial Dirac equations, 2P·dP − 2Q·dQ, the expression for the x derivative of P² − Q², equals −2k·Ss/x + 4(en − vv)PQ. -/
theorem radial_density_difference_derivative (k x P Q a en z Ss vv dP dQ : ℝ) (hx : 0 < x) (hP : 0 < P) (hQ : 0 < Q) (ha : 0 < a)
    (hen : 0 < en) (hz : 0 < z) (eSs : Ss = P ^ 2 + Q ^ 2) (evv : vv = (-z) / x + a * x ^ 2)
    (edP : dP = (-k) * P / x + (en - vv + 1) * Q) (edQ : dQ = k * Q / x - (en - vv - 1) * P) :
    2 * P * dP - 2 * Q * dQ = (-2) * k * Ss / x + 4 * (en - vv) * P * Q := by
  subst edQ edP evv eSs
  ring

/-- By the radial Dirac equations, P·dQ + Q·dP, the expression for the x derivative of PQ, equals Ss − (en − vv)·Dd. -/
theorem radial_product_derivative (k x P Q a en z Dd Ss vv dP dQ : ℝ) (hx : 0 < x) (hP : 0 < P) (hQ : 0 < Q) (ha : 0 < a)
    (hen : 0 < en) (hz : 0 < z) (eDd : Dd = P ^ 2 - Q ^ 2) (eSs : Ss = P ^ 2 + Q ^ 2)
    (evv : vv = (-z) / x + a * x ^ 2) (edP : dP = (-k) * P / x + (en - vv + 1) * Q)
    (edQ : dQ = k * Q / x - (en - vv - 1) * P) :
    P * dQ + Q * dP = Ss - (en - vv) * Dd := by
  subst edQ edP evv eSs eDd
  ring

/-- For k = l > 0, that is j = l − 1/2, Breit's formula at en = 1 equals the Landé factor 1 + [j(j+1) − l(l+1) + 3/4]/[2j(j+1)]. -/
theorem breit_at_rest_energy_eq_lande_for_j_eq_l_minus_half (l : ℝ) (hl : 0 < l) (hne : l ^ 2 - 1 / 4 ≠ 0) (hne1 : 2 * (l - 1 / 2) * (l + 1 / 2) ≠ 0) :
    l / (l ^ 2 - 1 / 4) * (l * 1 - 1 / 2) = 1 + ((l - 1 / 2) * (l + 1 / 2) - l * (l + 1) + 3 / 4) / (2 * (l - 1 / 2) * (l + 1 / 2)) := by
  grind

/-- For k = −l − 1 with l > 0, that is j = l + 1/2, Breit's formula at en = 1 equals the Landé factor 1 + [j(j+1) − l(l+1) + 3/4]/[2j(j+1)]. -/
theorem breit_at_rest_energy_eq_lande_for_j_eq_l_plus_half (l : ℝ) (hl : 0 < l) (hne : ((-l) - 1) ^ 2 - 1 / 4 ≠ 0) :
    ((-l) - 1) / (((-l) - 1) ^ 2 - 1 / 4) * (((-l) - 1) * 1 - 1 / 2) = 1 + ((l + 1 / 2) * (l + 3 / 2) - l * (l + 1) + 3 / 4) / (2 * (l + 1 / 2) * (l + 3 / 2)) := by
  grind

/-- The Breit g factor minus the Landé value 2k/(2k + 1) equals −k²(1 − en)/(k² − 1/4). -/
theorem binding_correction_to_lande_factor (k en gB : ℝ) (hen : 0 < en) (hne : k ^ 2 - 1 / 4 ≠ 0) (hne1 : 2 * k + 1 ≠ 0)
    (egB : gB = k / (k ^ 2 - 1 / 4) * (k * en - 1 / 2)) :
    gB - 2 * k / (2 * k + 1) = (-k ^ 2) * (1 - en) / (k ^ 2 - 1 / 4) := by
  subst egB
  grind

/-- At the 1s values k = −1 and en = gam = √(1 − z²), Breit's formula equals (2/3)(1 + 2·gam). -/
theorem breit_g_factor_of_ground_state (z gam : ℝ) (hz : 0 < z) (hne : (-1) ^ 2 - 1 / 4 ≠ 0) (egam : gam = √(1 - z ^ 2)) :
    (-1) / ((-1) ^ 2 - 1 / 4) * ((-1) * gam - 1 / 2) = 2 / 3 * (1 + 2 * gam) := by
  subst egam
  ring

end TheBreitGFactorOfA
